import Mathlib

/-!
# Hyperfine magnetic dipole line: spin factor and radiative transfer in a slab

A 1s electron with spin Ŝ and a nucleus with spin Jn and positive g factor form hyperfine levels of total angular momentum F = Jn ± 1/2 (units of ħ), linked by magnetic dipole emission. In the upper level ⟨Ŝ·F̂⟩ = 3/4 + Jn/2.

The line crosses a uniform hydrogen slab with number densities n0 (F = 0) and n1 (F = 1). Einstein's relations are assumed, with statistical weights 1 and 3. Here nn is the line frequency, cc the speed of light, hp Planck's constant h, and kb Boltzmann's constant. In the conversion of the transfer terms, Tb is the local brightness temperature, cc²/(2·kb·nn²) times the spectral radiance. In the slab solution, Tb is the background brightness temperature, z the distance from the rear face, kap the net absorption coefficient, and Tq the source temperature (hp·nn/kb)·n1/(3·n0 − n1).
-/

open Real

namespace HyperfineMagneticDipoleLineSpinFactor

/-- Subtracting the upper level's own share ⟨Ŝ·F̂⟩²/[F(F + 1)], with F = Jn + 1/2, from ⟨Ŝ²⟩ = 3/4 leaves Jn/(2·Jn + 1). -/
theorem spin_factor_for_decay_from_upper_level (Jn : ℝ) (hJn : 0 < Jn) :
    3 / 4 - (3 / 4 + Jn / 2) ^ 2 / ((Jn + 1 / 2) * (Jn + 3 / 2)) = Jn / (2 * Jn + 1) := by
  field_simp
  ring

/-- Multiplying the emission and net absorption terms for the radiance by cc²/(2·kb·nn²) gives λ²/(8π) · [n1·hp·nn/kb − (3·n0 − n1)·Tb], with the wavelength λ = cc/nn. The common factor of spontaneous emission rate times line profile is left out of both sides. -/
theorem transfer_terms_converted_to_brightness_temperature (Tb cc hp nn kb n0 n1 : ℝ) (hTb : 0 < Tb) (hcc : 0 < cc) (hhp : 0 < hp) (hnn : 0 < nn)
    (hkb : 0 < kb) (hn0 : 0 < n0) (hn1 : 0 < n1) :
    cc ^ 2 / (2 * kb * nn ^ 2) * hp * nn / (4 * π) * (n1 - (3 * n0 - n1) * kb * Tb / (hp * nn)) = (cc / nn) ^ 2 / (8 * π) * (n1 * hp * nn / kb - (3 * n0 - n1) * Tb) := by
  field_simp
  ring

/-- For constant kap and Tq, the brightness temperature T(z) = Tb·exp(−kap·z) + Tq·[1 − exp(−kap·z)] satisfies the transfer equation dT/dz = kap·(Tq − T). -/
theorem slab_solution_satisfies_transfer_equation (z kap Tb Tq : ℝ) (hz : 0 < z) (hkap : 0 < kap) (hTb : 0 < Tb) (hTq : 0 < Tq) :
    deriv (fun z ↦ Tb * exp ((-kap) * z) + Tq * (1 - exp ((-kap) * z))) z = kap * (Tq - Tb * exp ((-kap) * z) - Tq * (1 - exp ((-kap) * z))) := by
  have hder : HasDerivAt (fun z ↦ Tb * exp ((-kap) * z) + Tq * (1 - exp ((-kap) * z))) _ z :=
    (((hasDerivAt_id' _).const_mul (-kap)).exp.const_mul Tb).fun_add ((((hasDerivAt_id' _).const_mul (-kap)).exp.const_sub 1).const_mul Tq)
  rw [hder.deriv]
  ring

end HyperfineMagneticDipoleLineSpinFactor
